import Mathlib

/-!
# Power balance and mechanical response of a movable shunt capacitor

A movable metal bridge over the signal conductor of a transmission line forms a shunt capacitor. The power balance is taken for one example in dimensionless units: y is time, the bridge is displaced by sin y toward the conductor, and the gap at zero displacement is 3. The capacitance is 1 / (1 - sin y / 3), and av = 2 + cos y is the voltage across the capacitor at time y.

The bridge is also a damped linear oscillator with quality factor qq, driven at the difference frequency of two tones. Let r be the square of the ratio of this frequency to the mechanical resonance frequency (undamped). The displacement amplitude, divided by its value for a static force of the same size, is the normalized response. Its inverse square is (1 - r)² + r / qq².
-/

open Real

namespace PowerBalanceAndMechanicalResponseOf

/-- For the example motion and voltage, the voltage times the rate of change of the charge equals the rate of change of the stored energy plus half the rate of change of the capacitance times the squared voltage. -/
theorem capacitor_power_eq_energy_rate_add_half_capacitance_rate_mul_voltage_sq (y av : ℝ) (hne : 1 - sin y / 3 ≠ 0) (eav : av = 2 + cos y) :
    av * deriv (fun y ↦ 1 / (1 - sin y / 3) * (2 + cos y)) y = deriv (fun y ↦ 1 / (1 - sin y / 3) * (2 + cos y) ^ 2 / 2) y + deriv (fun y ↦ 1 / (1 - sin y / 3)) y * av ^ 2 / 2 := by
  subst eav
  have hder1 : HasDerivAt (fun y ↦ 1 / (1 - sin y / 3) * (2 + cos y)) _ y :=
    ((hasDerivAt_const _ 1).fun_div (((hasDerivAt_id' _).sin.div_const 3).const_sub 1) hne).fun_mul ((hasDerivAt_id' _).cos.const_add 2)
  have hder2 : HasDerivAt (fun y ↦ 1 / (1 - sin y / 3) * (2 + cos y) ^ 2 / 2) _ y :=
    (((hasDerivAt_const _ 1).fun_div (((hasDerivAt_id' _).sin.div_const 3).const_sub 1) hne).fun_mul (((hasDerivAt_id' _).cos.const_add 2).fun_pow 2)).div_const 2
  have hder3 : HasDerivAt (fun y ↦ 1 / (1 - sin y / 3)) _ y :=
    (hasDerivAt_const _ 1).fun_div (((hasDerivAt_id' _).sin.div_const 3).const_sub 1) hne
  rw [hder1.deriv, hder2.deriv, hder3.deriv]
  ring

/-- At r = 2 - 1 / qq², the inverse square of the normalized mechanical response is 1. -/
theorem inverse_sq_response_eq_one_at_two_sub_inv_quality_sq (qq : ℝ) (hqq : 0 < qq) :
    (1 - (2 - 1 / qq ^ 2)) ^ 2 + (2 - 1 / qq ^ 2) / qq ^ 2 = 1 := by
  ring

end PowerBalanceAndMechanicalResponseOf
